import Mathlib

/-!
# The two-Bessel compensation charge: monopole shape and self-energy lost at a plane-wave cutoff

In the projector augmented-wave method, a compensation charge confined to a radius r_c is represented by plane waves. Hartree atomic units are used, and t = r/r_c is the scaled radius. The two-Bessel monopole shape g₀ combines j₀(πt) and j₀(2πt), where j₀(z) = sin z/z. Zero slope at r_c and unit charge fix both coefficients at 4π²/(3r_c³). It is compared with the squared-sinc shape h = (2π²/r_c³) j₀(πt)².

Discarding wave vectors above q_max lowers the Coulomb self-energy of each unit charge. In the theorems, k = q_max·r_c is the dimensionless cutoff. For large k, the leading terms of the losses, multiplied by r_c, are 8π⁷/(9k⁹) for g₀ and 8π³/(7k⁷) for h. The coefficients and these leading terms are taken as given.
-/

open Real

namespace TheTwoBesselCompensationChargeMonopole

/-- For t > 0, the scaled two-Bessel monopole expression (4π²/3)(j₀(πt) + j₀(2πt)), which is r_c³g₀ inside the sphere, equals (4π/3)(sin πt + ½ sin 2πt)/t. -/
theorem two_bessel_monopole_as_sum_of_sines (t : ℝ) (ht : 0 < t) :
    4 * π ^ 2 / 3 * (sin (π * t) / (π * t) + sin (2 * π * t) / (2 * π * t)) = 4 * π / 3 * (sin (π * t) + sin (2 * π * t) / 2) / t := by
  field_simp

/-- For a dimensionless cutoff k > 0, the leading term 8π⁷/(9k⁹) of the two-Bessel self-energy loss divided by the leading term 8π³/(7k⁷) of the squared-sinc loss equals 7π⁴/(9k²). -/
theorem ratio_of_leading_self_energy_losses (k : ℝ) (hk : 0 < k) :
    8 * π ^ 7 / (9 * k ^ 9) / (8 * π ^ 3 / (7 * k ^ 7)) = 7 * π ^ 4 / (9 * k ^ 2) := by
  field_simp

end TheTwoBesselCompensationChargeMonopole
